import Mathlib

/-!
# Resistance of a metal–semiconductor contact with a resistive metal layer

A steady current I enters a semiconductor (sheet resistance Ra) at x = 0 and leaves the covering metal (sheet resistance Rb) at x = Lx. The contact has width W, entry-to-exit resistance R and contact resistivity ρ; sheets and interface are uniform and ohmic. Sx = Ra + Rb, lx = √(ρ/Sx) is the transfer length, and el = Lx/lx. Both fa (arbitrary) and fs (closed form) denote the fraction f of I flowing in the semiconductor at x; us is W/I times the interface voltage, semiconductor minus metal.

By Thomson's principle, WR is the minimum over f of the Joule heat times W/I². With f = 1 − x/Lx + Σ an·sin(nπx/Lx), mode n, of amplitude an, contributes Emode to this scaled heat; bn stands for Ra + (−1)ⁿRb, and amin is the minimising amplitude.
-/

open Real

namespace ResistanceOfAMetalSemiconductorContact

/-- The mean of the scaled ohmic potential slopes −Ra·fa in the semiconductor and −Rb·(1 − fa) in the metal, weighted by Rb and Ra respectively, equals −Ra·Rb/(Ra + Rb), whatever the current fraction fa. -/
theorem weighted_potential_slope_independent_of_current_split (Ra Rb fa : ℝ) (hRa : 0 < Ra) (hRb : 0 < Rb) :
    (Rb * ((-Ra) * fa) + Ra * ((-Rb) * (1 - fa))) / (Ra + Rb) = (-Ra) * Rb / (Ra + Rb) := by
  ring

/-- The x-derivative of the closed-form scaled interface voltage equals Rb·(1 − fs) − Ra·fs, the scaled ohmic drop per unit length in the metal minus that in the semiconductor. -/
theorem interface_voltage_slope_eq_difference_of_ohmic_drops (x Lx lx Ra Rb fs : ℝ) (hx : 0 < x) (hLx : 0 < Lx) (hlx : 0 < lx) (hRa : 0 < Ra)
    (hRb : 0 < Rb)
    (efs : fs = (Rb + (Ra * sinh ((Lx - x) / lx) - Rb * sinh (x / lx)) / sinh (Lx / lx)) / (Ra + Rb)) :
    deriv (fun x ↦ lx * (Ra * cosh ((Lx - x) / lx) + Rb * cosh (x / lx)) / sinh (Lx / lx)) x = Rb * (1 - fs) - Ra * fs := by
  subst efs
  have hder : HasDerivAt (fun x ↦ lx * (Ra * cosh ((Lx - x) / lx) + Rb * cosh (x / lx)) / sinh (Lx / lx)) _ x :=
    ((((((hasDerivAt_id' _).const_sub Lx).div_const lx).cosh.const_mul Ra).fun_add (((hasDerivAt_id' _).div_const lx).cosh.const_mul Rb)).const_mul lx).div_const (sinh (Lx / lx))
  rw [hder.deriv]
  field_simp
  ring

/-- The x-derivative of the closed-form current fraction in the semiconductor equals minus the scaled interface voltage us divided by the contact resistivity (Ra + Rb)·lx². -/
theorem current_fraction_slope_obeys_interface_law (x Lx lx Ra Rb us : ℝ) (hx : 0 < x) (hLx : 0 < Lx) (hlx : 0 < lx) (hRa : 0 < Ra)
    (hRb : 0 < Rb)
    (eus : us = lx * (Ra * cosh ((Lx - x) / lx) + Rb * cosh (x / lx)) / sinh (Lx / lx)) :
    deriv (fun x ↦ (Rb + (Ra * sinh ((Lx - x) / lx) - Rb * sinh (x / lx)) / sinh (Lx / lx)) / (Ra + Rb)) x = (-us) / ((Ra + Rb) * lx ^ 2) := by
  subst eus
  have hder : HasDerivAt (fun x ↦ (Rb + (Ra * sinh ((Lx - x) / lx) - Rb * sinh (x / lx)) / sinh (Lx / lx)) / (Ra + Rb)) _ x :=
    (((((((hasDerivAt_id' _).const_sub Lx).div_const lx).sinh.const_mul Ra).fun_sub (((hasDerivAt_id' _).div_const lx).sinh.const_mul Rb)).div_const (sinh (Lx / lx))).const_add Rb).div_const (Ra + Rb)
  rw [hder.deriv]
  field_simp
  ring

/-- The scaled heat of one sine mode equals a positive multiple of (an − amin)² plus the amplitude-independent term −(2·Lx·bn²/Sx)·[1/(n²π²) − 1/(el² + n²π²)]. -/
theorem mode_heat_completed_square (Lx Sx el an bn n Emode amin : ℝ) (hLx : 0 < Lx) (hSx : 0 < Sx) (hel : 0 < el)
    (hn : 0 < n)
    (eEmode : Emode = 2 * Lx * bn * an / (n * π) + Sx * Lx / 2 * (1 + n ^ 2 * π ^ 2 / el ^ 2) * an ^ 2)
    (eamin : amin = (-2) * bn * el ^ 2 / (Sx * n * π * (el ^ 2 + n ^ 2 * π ^ 2))) :
    Emode = Sx * Lx / 2 * (1 + n ^ 2 * π ^ 2 / el ^ 2) * (an - amin) ^ 2 - 2 * Lx * bn ^ 2 / Sx * (1 / (n ^ 2 * π ^ 2) - 1 / (el ^ 2 + n ^ 2 * π ^ 2)) := by
  subst eamin eEmode
  field_simp
  ring

/-- The scaled sheet heat for uniform transfer, (Ra + Rb)·Lx/3, minus the term Lx·(Ra² + Rb² − Ra·Rb)/(3(Ra + Rb)) equals Lx times the sheet resistance of the two layers in parallel. -/
theorem linear_terms_combine_to_parallel_sheet_resistance (Lx Ra Rb : ℝ) (hLx : 0 < Lx) (hRa : 0 < Ra) (hRb : 0 < Rb) :
    (Ra + Rb) * Lx / 3 - Lx * (Ra ^ 2 + Rb ^ 2 - Ra * Rb) / (3 * (Ra + Rb)) = Ra * Rb * Lx / (Ra + Rb) := by
  field_simp
  ring

/-- With the metal's sheet resistance set to zero, the closed-form expression for WR reduces to Ra·lx·coth(Lx/lx). -/
theorem resistance_formula_for_equipotential_metal (Lx lx Ra : ℝ) (hLx : 0 < Lx) (hlx : 0 < lx) (hRa : 0 < Ra) (hne : Ra + 0 ≠ 0) :
    Ra * 0 * Lx / (Ra + 0) + lx / (Ra + 0) * ((Ra ^ 2 + 0 ^ 2) / tanh (Lx / lx) + 2 * Ra * 0 / sinh (Lx / lx)) = Ra * lx / tanh (Lx / lx) := by
  field_simp
  ring

end ResistanceOfAMetalSemiconductorContact
